import Mathlib

/-!
# Precursor utilisation in atomic layer deposition: panel load and dose

In atomic layer deposition, utilisation is the fraction of delivered metal that ends in the target film.

Suppose k panels, each of area ss, share a chamber with other surfaces of total area sw, and the same film grows equally on all. Metal conservation bounds the utilisation by k·ss/(k·ss + sw).

In a simple uptake model, all target sites see the same gas, each dose starts with all sites free, and a molecule is retained with probability u(1 − θ). Here θ is the fraction of sites consumed and u is the retention probability on a fresh surface. Let y be the precursor mass delivered so far within a dose, and ms the precursor mass whose metal the target retains in one saturated cycle. Then θ = 1 − exp(−u·y/ms). With the scaled dose x = u·(precursor mass delivered per cycle)/ms, the utilisation is u(1 − exp(−x))/x.
-/

open Real

namespace PrecursorUtilisationInAtomicLayerDeposition

/-- Going from k to k + 1 panels changes the area bound on the utilisation by ss·sw/[((k + 1)·ss + sw)(k·ss + sw)]. -/
theorem area_bound_increment_for_one_more_panel (ss sw k : ℝ) (hss : 0 < ss) (hsw : 0 < sw) (hk : 0 < k) :
    (k + 1) * ss / ((k + 1) * ss + sw) - k * ss / (k * ss + sw) = ss * sw / (((k + 1) * ss + sw) * (k * ss + sw)) := by
  field_simp
  ring

/-- For the coverage θ(y) = 1 − exp(−u·y/ms), the precursor mass retained per unit mass delivered, ms·dθ/dy, equals u·exp(−u·y/ms), which is u(1 − θ). -/
theorem exponential_coverage_satisfies_uptake_equation (y u ms : ℝ) (hy : 0 < y) (hu : 0 < u) (hms : 0 < ms) :
    ms * deriv (fun y ↦ 1 - exp ((-u) * y / ms)) y = u * exp ((-u) * y / ms) := by
  have hder : HasDerivAt (fun y ↦ 1 - exp ((-u) * y / ms)) _ y :=
    (((hasDerivAt_id' _).const_mul (-u)).div_const ms).exp.const_sub 1
  rw [hder.deriv]
  field_simp

/-- For x > 0, the utilisation divided by u, (1 − exp(−x))/x, has the derivative ((1 + x)·exp(−x) − 1)/x² with respect to the scaled dose x. -/
theorem derivative_of_relative_utilisation_in_scaled_dose (x : ℝ) (hx : 0 < x) :
    deriv (fun x ↦ (1 - exp (-x)) / x) x = ((1 + x) * exp (-x) - 1) / x ^ 2 := by
  have hder : HasDerivAt (fun x ↦ (1 - exp (-x)) / x) _ x :=
    ((hasDerivAt_id' _).fun_neg.exp.const_sub 1).fun_div (hasDerivAt_id' _) (by positivity)
  rw [hder.deriv]
  ring

end PrecursorUtilisationInAtomicLayerDeposition
